import Mathlib

/-!
# Polarisations of an optically pumped spin-1 nucleus and the alignment range of a spin J

For an integer spin J, the alignment ⟨3J_z²−J(J+1)⟩/[J(J+1)] ranges from −1 to (2J−1)/(J+1).

A spin-1 nucleus (¹⁴N in an NV centre) has populations n₁, n₀, n₋₁, vector polarisation p_z = n₁−n₋₁ and tensor polarisation p_zz = 1−3n₀. Non-negative populations require p_zz ≥ 3|p_z|−2, a boundary called the floor. In a rate model of optical pumping, relaxation connects neighbouring levels at rate Γ in each direction, and light adds a rate W to each upward step; s = W/Γ is the pump strength. With Ds = s²+3s+3, the steady-state values of p_z and p_zz, taken as premises, are pzS = s(s+2)/Ds and qS = s²/Ds. The height above the floor is gapS = qS−3·pzS+2. For these populations, positivity of the density matrix ρ bounds the coherence 6|ρ₁,₋₁| by 6(1+s)/Ds.
-/

open Real

namespace PolarisationsOfAnOpticallyPumpedSpin

/-- For J > 0, the difference between (2J−1)/(J+1) and −1 is 3J/(J+1). For integer spin J this is the length of the alignment interval. -/
theorem alignment_interval_length (J : ℝ) (hJ : 0 < J) :
    (2 * J - 1) / (J + 1) + 1 = 3 * J / (J + 1) := by
  field_simp
  ring

/-- For every pump strength s > 0, the steady-state vector and tensor polarisations lie on the ellipse (2−p_zz)² = 4−3p_z². -/
theorem pumped_polarisations_lie_on_ellipse (s Ds pzS qS : ℝ) (hs : 0 < s) (eDs : Ds = s ^ 2 + 3 * s + 3)
    (epzS : pzS = s * (s + 2) / Ds) (eqS : qS = s ^ 2 / Ds) :
    (2 - qS) ^ 2 = 4 - 3 * pzS ^ 2 := by
  subst eqS epzS eDs
  field_simp
  ring

/-- For every pump strength s > 0, the height p_zz−3p_z+2 of the steady state above the floor equals 6/(s²+3s+3). -/
theorem pumped_state_height_above_floor (s Ds pzS qS gapS : ℝ) (hs : 0 < s) (eDs : Ds = s ^ 2 + 3 * s + 3)
    (epzS : pzS = s * (s + 2) / Ds) (eqS : qS = s ^ 2 / Ds) (egapS : gapS = qS - 3 * pzS + 2) :
    gapS = 6 / Ds := by
  subst egapS eqS epzS eDs
  field_simp
  ring

/-- For every pump strength s > 0, the expression 6(1+s)/(s²+3s+3) for the coherence bound equals 2(1−p_zz), where p_zz is the steady-state tensor polarisation. -/
theorem coherence_bound_in_terms_of_tensor_polarisation (s Ds qS : ℝ) (hs : 0 < s) (eDs : Ds = s ^ 2 + 3 * s + 3) (eqS : qS = s ^ 2 / Ds) :
    2 * (1 - qS) = 6 * (1 + s) / Ds := by
  subst eqS eDs
  field_simp
  ring

end PolarisationsOfAnOpticallyPumpedSpin
